import Mathlib

/-!
# Traces of powers of a spin component and the Brillouin function

A spin S has n = 2S+1 levels. In the theorems, sq is S and XX is S(S+1), so n² = 4XX+1. The traces t_k = tr S_z^k have the generating function Z(x) = tr exp(xS_z) = sinh(nx/2)/sinh(x/2). Comparing coefficients gives the order-p relation Σ_(k=0…p) binom(2p+1, 2k) 4^k t_(2k) = n^(2p+1), with t_0 = n.

For noninteracting spins with only Zeeman energy, in equilibrium in a field B at temperature T, Z is the one-spin partition function, with x = gμ_B B/(k_B T). The mean moment along the field is gμ_B f(x), where f = d ln Z/dx, and the Brillouin function is B_S(y) = f(y/S)/S. The function f is a sum of terms 2x/(x²+a²), where a = 2πk/n and k runs over positive integers not divisible by n.

The theorems check algebraic steps, with all variables positive.
-/

open Real

namespace TracesOfPowersOfASpin

/-- The value t_2/n = XX/3 satisfies the order-1 relation divided by n, namely 1 + 12 t_2/n = n², with n² = 4XX+1. -/
theorem second_trace_satisfies_order_one_relation (XX : ℝ) (hXX : 0 < XX) :
    1 + 12 * XX / 3 = 4 * XX + 1 := by
  ring

/-- The values t_2/n = XX/3 and t_4/n = XX(3XX−1)/15 satisfy the order-2 relation divided by n, namely 1 + 40 t_2/n + 80 t_4/n = (4XX+1)². -/
theorem fourth_trace_satisfies_order_two_relation (XX : ℝ) (hXX : 0 < XX) :
    1 + 40 * XX / 3 + 80 * XX * (3 * XX - 1) / 15 = (4 * XX + 1) ^ 2 := by
  ring

/-- The expression for 448 t_6/n from the order-3 relation, (n⁶−1) − 84 t_2/n − 560 t_4/n written out in powers of XX, equals (64/3) XX(3XX²−3XX+1). -/
theorem sixth_trace_expression_factors (XX : ℝ) (hXX : 0 < XX) :
    64 * XX ^ 3 + 48 * XX ^ 2 + 12 * XX - 28 * XX - 112 * XX ^ 2 + 112 * XX / 3 = 64 / 3 * XX * (3 * XX ^ 2 - 3 * XX + 1) := by
  ring

/-- The values t_2/n = XX/3, t_4/n = XX(3XX−1)/15 and t_6/n = XX(3XX²−3XX+1)/21 satisfy the order-3 relation divided by n, namely 1 + 84 t_2/n + 560 t_4/n + 448 t_6/n = (4XX+1)³. -/
theorem sixth_trace_satisfies_order_three_relation (XX : ℝ) (hXX : 0 < XX) :
    1 + 84 * XX / 3 + 560 * XX * (3 * XX - 1) / 15 + 448 * XX * (3 * XX ^ 2 - 3 * XX + 1) / 21 = (4 * XX + 1) ^ 3 := by
  ring

/-- The expression XX(3XX−1)/360 − XX²/72 for the coefficient of x⁴ in ln Z equals −XX(2XX+1)/360. -/
theorem log_partition_quartic_coefficient_simplifies (XX : ℝ) (hXX : 0 < XX) :
    XX * (3 * XX - 1) / 360 - XX ^ 2 / 72 = (-XX) * (2 * XX + 1) / 360 := by
  ring

/-- The expression XX(2XX+1)/(90S⁴) for minus the coefficient of y³ in B_S(y), with XX written as S(S+1), equals (S+1)(2S²+2S+1)/(90S³). -/
theorem brillouin_cubic_coefficient_in_terms_of_spin (sq : ℝ) (hsq : 0 < sq) :
    sq * (sq + 1) * (2 * sq * (sq + 1) + 1) / (90 * sq ^ 4) = (sq + 1) * (2 * sq ^ 2 + 2 * sq + 1) / (90 * sq ^ 3) := by
  field_simp

/-- A term 2x/(x²+a²) of f(x) falls short of its linear part 2x/a² by exactly 2x³/(a²(x²+a²)). -/
theorem partial_fraction_term_shortfall_from_linear_part (x a : ℝ) (hx : 0 < x) (ha : 0 < a) :
    2 * x / a ^ 2 - 2 * x / (x ^ 2 + a ^ 2) = 2 * x ^ 3 / (a ^ 2 * (x ^ 2 + a ^ 2)) := by
  field_simp
  ring

end TracesOfPowersOfASpin
